import Mathlib

/-!
# Exclusion statistics in a planar gas: constant density of states and the first transverse correction

A planar gas of N particles (area A, density n, pressure P) obeys exclusion statistics with parameter g. Each transverse level has constant density of states D per area, and x = n/(DkT). The following results are taken as premises.

With one level, the x² coefficient of P/(nkT) is r₂² − 2r₃/3 + g(1−g)(3r₃−4r₂²), where r₂ = 1/2 and r₃ = 1/3.

Harmonic confinement adds levels of spacing Δ, with b = Δ/(kT). To first order in exp(−b), X1 = exp(−b)(1−exp(−x))exp(gam·x) is the first excited level's density divided by DkT. At fixed N, A and T, the free energy changes by AD(kT)²·(−X1), the chemical potential by kT·dmu and the entropy by Nk·X1(2+LL)/x, where LL = T·∂(ln X1)/∂T = b − gam·x − x/(exp(x)−1).

For the ideal exclusion gas gam = g; for contact-interacting Li-6 atoms with effective parameter g, in the Thomas–Fermi treatment, gam = (g+1)/2.
-/

open Real

namespace ExclusionStatisticsInAPlanarGas

/-- With the constant-density-of-states values r₂ = 1/2 and r₃ = 1/3, the expression for the x² coefficient of P/(nkT) equals 1/36 for every g > 0. -/
theorem third_virial_coefficient_eq_one_over_36 (g : ℝ) (hg : 0 < g) :
    (1 / 2) ^ 2 - 2 * (1 / 3) / 3 + g * (1 - g) * (3 * (1 / 3) - 4 * (1 / 2) ^ 2) = 1 / 36 := by
  ring

/-- The derivative of the reduced free energy correction −X1 with respect to x, at fixed b and gam, is dmu = −X1·(gam + 1/(exp(x) − 1)), the shift of the chemical potential in units of kT. -/
theorem deriv_free_energy_correction_eq_chemical_potential_shift (x b gam X1 dmu : ℝ) (hx : 0 < x) (hb : 0 < b) (hgam : 0 < gam) (hne : exp x - 1 ≠ 0)
    (eX1 : X1 = exp (-b) * (1 - exp (-x)) * exp (gam * x))
    (edmu : dmu = (-X1) * (gam + 1 / (exp x - 1))) :
    deriv (fun x ↦ -(exp (-b) * (1 - exp (-x)) * exp (gam * x))) x = dmu := by
  subst edmu eX1
  have hder : HasDerivAt (fun x ↦ -(exp (-b) * (1 - exp (-x)) * exp (gam * x))) _ x :=
    ((((hasDerivAt_id' _).fun_neg.exp.const_sub 1).const_mul (exp (-b))).fun_mul ((hasDerivAt_id' _).const_mul gam).exp).fun_neg
  rw [hder.deriv]
  simp only [Real.exp_add, Real.exp_sub, Real.exp_neg]
  field_simp
  ring

/-- The derivative of the entropy correction per particle in units of k, X1·(2 + LL)/x, with respect to gam at fixed x and b is X1·(1 + LL). Both X1 and LL vary with gam. -/
theorem deriv_entropy_correction_wrt_gamma (x b gam LL X1 : ℝ) (hx : 0 < x) (hb : 0 < b) (hgam : 0 < gam) (hne : exp x - 1 ≠ 0)
    (eLL : LL = b - gam * x - x / (exp x - 1))
    (eX1 : X1 = exp (-b) * (1 - exp (-x)) * exp (gam * x)) :
    deriv (fun gam ↦ exp (-b) * (1 - exp (-x)) * exp (gam * x) * (2 + (b - gam * x - x / (exp x - 1))) / x) gam = X1 * (1 + LL) := by
  subst eX1 eLL
  have hder : HasDerivAt (fun gam ↦ exp (-b) * (1 - exp (-x)) * exp (gam * x) * (2 + (b - gam * x - x / (exp x - 1))) / x) _ gam :=
    ((((hasDerivAt_id' _).mul_const x).exp.const_mul (exp (-b) * (1 - exp (-x)))).fun_mul (((((hasDerivAt_id' _).mul_const x).const_sub b).sub_const (x / (exp x - 1))).const_add 2)).div_const x
  rw [hder.deriv]
  field_simp
  ring

end ExclusionStatisticsInAPlanarGas
